import Mathlib

/-!
# Grading a film between two oxides by atomic layer deposition: the role of the cation volume ratio

Atomic layer deposition grades a planar film of thickness L from oxide A to oxide B. Yields per cycle are fixed, volumes per cation are constant and additive, material stays where deposited, and cycle counts are continuous. Here rho is the volume per B cation divided by that per A cation, x is the height above the substrate divided by L, and log is the natural logarithm.

The target is a B cation fraction equal to x. For rho ≠ 1, the A cycles up to x then supply the thickness L·F(x), where F(x) = rho·log(1+(rho−1)x)/(rho−1)² − x/(rho−1). Their share of the total thickness is f = F(1).

The equal-thickness schedule ignores the volume ratio and instead makes the B volume fraction equal to x, giving the B cation fraction x_eq = x/(rho+(1−rho)x).
-/

open Real

namespace GradingAFilmBetweenTwoOxides

/-- For rho ≠ 1, the closed form F(x) for the thickness supplied by the A cycles, in units of L, is zero at the substrate, x = 0. -/
theorem a_thickness_formula_vanishes_at_substrate (rho : ℝ) (hrho : 0 < rho) (hne : (rho - 1) ^ 2 ≠ 0) (hne1 : rho - 1 ≠ 0) :
    rho * log (1 + (rho - 1) * 0) / (rho - 1) ^ 2 - 0 / (rho - 1) = 0 := by
  norm_num

/-- For rho ≠ 1, the share 1 − f of the total thickness supplied by the B cycles equals rho/(rho − 1) − rho·log(rho)/(rho − 1)². -/
theorem b_thickness_share_closed_form (rho : ℝ) (hrho : 0 < rho) (hne : (rho - 1) ^ 2 ≠ 0) (hne1 : rho - 1 ≠ 0) :
    1 - (rho * log rho / (rho - 1) ^ 2 - 1 / (rho - 1)) = rho / (rho - 1) - rho * log rho / (rho - 1) ^ 2 := by
  field_simp
  ring

/-- For rho ≠ 1, the expression 1 + (rho − 1)f, which is the denominator of the whole film's B cation fraction, equals rho·log(rho)/(rho − 1). -/
theorem overall_cation_fraction_denominator_closed_form (rho : ℝ) (hrho : 0 < rho) (hne : (rho - 1) ^ 2 ≠ 0) (hne1 : rho - 1 ≠ 0) :
    1 + (rho - 1) * (rho * log rho / (rho - 1) ^ 2 - 1 / (rho - 1)) = rho * log rho / (rho - 1) := by
  field_simp
  ring

/-- The B volume fraction rho·x_eq/(1 + (rho − 1)x_eq) that belongs to the cation fraction x_eq equals the relative height x, for x > 0 and nonzero denominators. -/
theorem equal_thickness_profile_has_linear_volume_fraction (x rho : ℝ) (hx : 0 < x) (hrho : 0 < rho)
    (hne : 1 + (rho - 1) * x / (rho + (1 - rho) * x) ≠ 0) (hne1 : rho + (1 - rho) * x ≠ 0) :
    rho * (x / (rho + (1 - rho) * x)) / (1 + (rho - 1) * x / (rho + (1 - rho) * x)) = x := by
  grind

/-- The derivative of the B cation fraction x_eq with respect to the relative height x is rho/(rho + (1 − rho)x)², for x > 0 and a nonzero denominator. -/
theorem equal_thickness_profile_slope (x rho : ℝ) (hx : 0 < x) (hrho : 0 < rho) (hne : rho + (1 - rho) * x ≠ 0)
    (hne1 : (rho + (1 - rho) * x) ^ 2 ≠ 0) :
    deriv (fun x ↦ x / (rho + (1 - rho) * x)) x = rho / (rho + (1 - rho) * x) ^ 2 := by
  have hder : HasDerivAt (fun x ↦ x / (rho + (1 - rho) * x)) _ x :=
    (hasDerivAt_id' _).fun_div (((hasDerivAt_id' _).const_mul (1 - rho)).const_add rho) hne
  rw [hder.deriv]
  ring

/-- At the relative height x = √rho/(1 + √rho), the deviation x_eq − x of the B cation fraction from the linear target equals (1 − √rho)/(1 + √rho). -/
theorem equal_thickness_composition_error_at_special_height (rho : ℝ) (hrho : 0 < rho) (hne : rho + (1 - rho) * (√rho / (1 + √rho)) ≠ 0) :
    √rho / (1 + √rho) / (rho + (1 - rho) * (√rho / (1 + √rho))) - √rho / (1 + √rho) = (1 - √rho) / (1 + √rho) := by
  grind

end GradingAFilmBetweenTwoOxides
